import Mathlib

/-!
# Growth rate of HfO₂ with an incomplete TEMAHf dose

A model HfO₂ process alternates a TEMAHf dose, which may stop short of saturation, with a saturating oxidant dose. The TEMAHf pressure is constant during its dose, and adsorption is first order in free sites with time constant T_s. All other steps of the cycle take a fixed total time. In the theorems, x is the TEMAHf dose time divided by T_s, and b is the fixed time of the other steps divided by T_s; both are positive. The growth per cycle, as a fraction of its saturated value g, is 1 − exp(−x), and the cycle time in units of T_s is x + b. Their quotient is the growth per time in units of g/T_s, called the scaled growth rate here.
-/

open Real

namespace GrowthRateOfHfoWithAn

/-- The derivative of the scaled growth rate (1 − exp(−x))/(x + b) with respect to the scaled dose time x is (exp(−x)(1 + x + b) − 1)/(x + b)². -/
theorem deriv_scaled_growth_rate (x b : ℝ) (hx : 0 < x) (hb : 0 < b) :
    deriv (fun x ↦ (1 - exp (-x)) / (x + b)) x = (exp (-x) * (1 + x + b) - 1) / (x + b) ^ 2 := by
  have hder : HasDerivAt (fun x ↦ (1 - exp (-x)) / (x + b)) _ x :=
    ((hasDerivAt_id' _).fun_neg.exp.const_sub 1).fun_div ((hasDerivAt_id' _).add_const b) (by positivity)
  rw [hder.deriv]
  ring

/-- The numerator of the slope of the scaled growth rate, exp(−x)(1 + x + b) − 1, has the derivative −exp(−x)(x + b) with respect to the scaled dose time x. -/
theorem deriv_growth_rate_slope_numerator (x b : ℝ) (hx : 0 < x) (hb : 0 < b) :
    deriv (fun x ↦ exp (-x) * (1 + x + b) - 1) x = (-exp (-x)) * (x + b) := by
  have hder : HasDerivAt (fun x ↦ exp (-x) * (1 + x + b) - 1) _ x :=
    ((hasDerivAt_id' _).fun_neg.exp.fun_mul (((hasDerivAt_id' _).const_add 1).add_const b)).sub_const 1
  rw [hder.deriv]
  ring

end GrowthRateOfHfoWithAn
